import Mathlib

/-!
# Volume strain of a long embedded stressor in terms of Poisson's ratio

Long parallel stressors are embedded in an infinite, isotropic, linear elastic solid with the same elastic constants. Each has a uniform stress-free strain, the strain it would take if cut free. The strain field does not vary along the length and vanishes far away.

Gs is the shear modulus, nu the Poisson ratio and lam the first Lamé constant, lam = 2·Gs·nu/(1 − 2·nu). Gs and nu are taken as positive, and the denominators as nonzero. p is the stress-free strain in both directions of the cross-section, and q is the one along the length.

Elastic equilibrium gives the total volume strain inside a stressor as (2(lam + Gs)·p + lam·q)/(lam + 2·Gs). For p = q this is p times (3·lam + 2·Gs)/(lam + 2·Gs). These two expressions are the starting point here.
-/

open Real

namespace VolumeStrainOfALongEmbedded

/-- For a stress-free strain equal in all three directions, the ratio of the volume strain inside the stressor to that stress-free strain, (3·lam + 2·Gs)/(lam + 2·Gs), equals (1 + nu)/(1 − nu). -/
theorem volume_strain_ratio_eq_of_equal_stress_free_strain (Gs nu lam : ℝ) (hGs : 0 < Gs) (hnu : 0 < nu) (hne : 1 - 2 * nu ≠ 0)
    (hne1 : lam + 2 * Gs ≠ 0) (hne2 : 1 - nu ≠ 0) (elam : lam = 2 * Gs * nu / (1 - 2 * nu)) :
    (3 * lam + 2 * Gs) / (lam + 2 * Gs) = (1 + nu) / (1 - nu) := by
  subst elam
  grind

/-- For a stress-free strain p in the cross-section and q along the length, the expression for the volume strain inside the stressor equals (p + nu·q)/(1 − nu). -/
theorem volume_strain_eq_of_distinct_axial_stress_free_strain (p q Gs nu lam : ℝ) (hGs : 0 < Gs) (hnu : 0 < nu) (hne : 1 - 2 * nu ≠ 0)
    (hne1 : lam + 2 * Gs ≠ 0) (hne2 : 1 - nu ≠ 0) (elam : lam = 2 * Gs * nu / (1 - 2 * nu)) :
    (2 * (lam + Gs) * p + lam * q) / (lam + 2 * Gs) = (p + nu * q) / (1 - nu) := by
  subst elam
  grind

end VolumeStrainOfALongEmbedded
